import Mathlib

/-!
# Electron collection from a photodiode base with a recombining rear surface

Steady light, absorbed exponentially, creates electrons in a photodiode's uniform, field-free p-type base in low injection. The depletion edge is a perfect sink; the rear has recombination velocity S. With diffusion coefficient D, diffusion length L, absorption coefficient a and base thickness H, set bs = aL, hs = H/L and ss = SL/D. At depth u behind the depletion edge, in units of L, the scaled electron density obeys ν − ν″ = bs·exp(−bs·u), with ν(0) = 0 and ν′(hs) = −ss·ν(hs).

For bs² ≠ 1 the profile is ν(u) = bs/(bs² − 1)·[cosh u − B·sinh u − exp(−bs·u)], where B = [ss·(cosh hs − exp(−bs·hs)) + sinh hs + bs·exp(−bs·hs)]/Dels and Dels = cosh hs + ss·sinh hs. The probability that an electron at the rear is eventually collected is 1/Dels.
-/

open Real

namespace ElectronCollectionFromAPhotodiodeBase

/-- For positive bs, hs and ss with bs² ≠ 1, the closed-form electron density is zero at the depletion edge u = 0, stated as ν(0) + 1 = 1. -/
theorem density_profile_vanishes_at_depletion_edge (bs hs ss : ℝ) (hbs : 0 < bs) (hhs : 0 < hs) (hss : 0 < ss) (hne : bs ^ 2 - 1 ≠ 0) :
    bs / (bs ^ 2 - 1) * (cosh 0 - (ss * (cosh hs - exp ((-bs) * hs)) + sinh hs + bs * exp ((-bs) * hs)) / (cosh hs + ss * sinh hs) * sinh 0 - exp ((-bs) * 0)) + 1 = 1 := by
  norm_num

/-- For positive hs and ss, the collection probability 1/Dels of an electron at the rear equals 1/cosh hs, its value without surface recombination, divided by 1 + ss·tanh hs. -/
theorem rear_collection_probability_factorization (hs ss Dels : ℝ) (hhs : 0 < hs) (hss : 0 < ss) (eDels : Dels = cosh hs + ss * sinh hs) :
    1 / Dels = 1 / cosh hs / (1 + ss * tanh hs) := by
  subst eDels
  rw [Real.tanh_eq_sinh_div_cosh]
  field_simp

end ElectronCollectionFromAPhotodiodeBase
